import Mathlib

/-!
# Transmission phase and energy slope of the reflectionless kink–antikink Dirac profile

A one-dimensional Dirac electron (ħv = 1) has the mass Δ(x) = Δ₀ − κ[tanh κ(x+x₀) − tanh κ(x−x₀)], with tanh 2κx₀ = κ/Δ₀ and κ = Δ₀ sin θ, 0 < θ < π/2. This profile is reflectionless, and a band state of wave number q acquires the phase φ(q) = 2 arctan(κ/q) across it. It binds two levels ±Δ₀ cos θ. In the Takayama–Lin-Liu–Maki model (noninteracting electrons with spin, filled negative band, elastic energy quadratic in Δ), its energy relative to the uniform state is W(θ) = Δ₀[(4/π) sin θ + (ν − 4θ/π) cos θ], where ν counts electrons in the upper level plus holes in the lower. The formulas for φ and W are taken as given. Below, q is the wave number, kap is the inverse wall width κ, th is θ, and nu is ν.
-/

open Real

namespace TransmissionPhaseAndEnergySlopeOf

/-- For q > 0 and κ > 0, the derivative of the transmission phase φ(q) = 2 arctan(κ/q) with respect to the wave number q is −2κ/(q² + κ²). -/
theorem transmission_phase_derivative (q kap : ℝ) (hq : 0 < q) (hkap : 0 < kap) :
    deriv (fun q ↦ 2 * arctan (kap / q)) q = (-2) * kap / (q ^ 2 + kap ^ 2) := by
  have hder : HasDerivAt (fun q ↦ 2 * arctan (kap / q)) _ q :=
    ((hasDerivAt_const _ kap).fun_div (hasDerivAt_id' _) (by positivity)).arctan.const_mul 2
  rw [hder.deriv]
  field_simp
  ring

/-- For ν > 0 and θ > 0, the derivative of the scaled energy W/Δ₀ = (4/π) sin θ + (ν − 4θ/π) cos θ with respect to θ, at fixed ν, is (4θ/π − ν) sin θ. -/
theorem profile_energy_derivative_in_shape_angle (nu th : ℝ) (hnu : 0 < nu) (hth : 0 < th) :
    deriv (fun th ↦ 4 * sin th / π + (nu - 4 * th / π) * cos th) th = (4 * th / π - nu) * sin th := by
  have hder : HasDerivAt (fun th ↦ 4 * sin th / π + (nu - 4 * th / π) * cos th) _ th :=
    (((hasDerivAt_id' _).sin.const_mul 4).div_const π).fun_add (((((hasDerivAt_id' _).const_mul 4).div_const π).const_sub nu).fun_mul (hasDerivAt_id' _).cos)
  rw [hder.deriv]
  ring

end TransmissionPhaseAndEnergySlopeOf
